import Mathlib

/-!
# Vibrational energy flow: transit-time density and coupling moments

A molecular vibrational state couples anharmonically to others through a loop-free network, with independent couplings, uniform Poisson detunings and a common damping. For couplings spread uniformly in their logarithm below a Gaussian cutoff, the state's half-width is distributed like the transit time y (an energy) of an auxiliary particle. This particle drifts with velocity u, diffuses with coefficient 1/4 and is absorbed at distance L from its start. Its transit-time density, taken as given, is f(y) = L/√(πy³) · exp(−(L − uy)²/y). The peak of f is taken as the self-consistent half-width.

For any coupling spectrum, A, B and C are the first, second and fourth moments of the coupling magnitude, weighted by the density of coupled states. If all couplings instead have one magnitude q, with m coupled states per unit energy, then A = mq, B = mq² and C = mq⁴.
-/

open Real

namespace VibrationalEnergyFlowTransitTimeDensity

/-- For positive y, u and L, the logarithm of the transit-time density, ln f(y) = ln(L/√(πy³)) − (L − uy)²/y, has derivative −3/(2y) + L²/y² − u² with respect to y. -/
theorem deriv_log_transit_time_density (y u L : ℝ) (hy : 0 < y) (hu : 0 < u) (hL : 0 < L) :
    deriv (fun y ↦ log (L / √(π * y ^ 3)) - (L - u * y) ^ 2 / y) y = (-3) / (2 * y) + L ^ 2 / y ^ 2 - u ^ 2 := by
  have hder : HasDerivAt (fun y ↦ log (L / √(π * y ^ 3)) - (L - u * y) ^ 2 / y) _ y :=
    (((hasDerivAt_const _ L).fun_div ((((hasDerivAt_id' _).fun_pow 3).const_mul π).sqrt (by positivity)) (by positivity)).log (by positivity)).fun_sub (((((hasDerivAt_id' _).const_mul u).const_sub L).fun_pow 2).fun_div (hasDerivAt_id' _) (by positivity))
  rw [hder.deriv]
  field_simp
  rw [Real.sq_sqrt (by positivity)]
  ring

/-- For couplings of a single magnitude q > 0 and a density of coupled states m > 0, the moments A = mq, B = mq² and C = mq⁴ satisfy B³/A² = C. -/
theorem single_magnitude_coupling_moment_relation (q m : ℝ) (hq : 0 < q) (hm : 0 < m) :
    (m * q ^ 2) ^ 3 / (m * q) ^ 2 = m * q ^ 4 := by
  field_simp

end VibrationalEnergyFlowTransitTimeDensity
